import Mathlib

/-!
# Unguided diffusion Monte Carlo for the harmonic oscillator at finite time step

A particle moves on the real line in the potential V(x) = w²x²/2, with ħ = 1, mass-weighted coordinate x and angular frequency w > 0. Unguided diffusion Monte Carlo with imaginary-time step tau > 0 uses the symmetric product exp(−tau·V/2) exp(−tau·T) exp(−tau·V/2), where T is the kinetic energy. Its kernel for a move from y to x is exp[−(x − y)²/(2·tau) − tau·w²(x² + y²)/4]/√(2π·tau).

The following results are taken as given here. The largest eigenvalue of the kernel is exp(−tau·E₀), with growth energy E₀ = arsinh(w·tau/2)/tau. The limiting walker density is proportional to exp(−a·x²/2), with a = w√(1 + w²·tau²/4), so the mean potential energy of the walkers is E_V = w/(2√(1 + w²·tau²/4)). The derivative below is taken with respect to tau at fixed w.
-/

open Real

namespace UnguidedDiffusionMonteCarloForThe

/-- The negative of the kernel's exponent, the sum of the diffusion term (x − y)²/(2·tau) and the potential term tau·w²(x² + y²)/4, equals [C(x² + y²) − 2xy]/(2·tau) with C = 1 + w²·tau²/2. -/
theorem kernel_exponent_collect_squares (x y w tau : ℝ) (hw : 0 < w) (htau : 0 < tau) :
    (x - y) ^ 2 / (2 * tau) + tau * w ^ 2 * (x ^ 2 + y ^ 2) / 4 = ((1 + w ^ 2 * tau ^ 2 / 2) * (x ^ 2 + y ^ 2) - 2 * x * y) / (2 * tau) := by
  field_simp
  ring

/-- The derivative of arsinh(w·tau/2), the expression for tau·E₀, with respect to the time step tau equals w/(2√(1 + w²·tau²/4)), the expression for the walkers' mean potential energy E_V. -/
theorem deriv_step_times_growth_energy_eq_mean_potential_energy (w tau : ℝ) (hw : 0 < w) (htau : 0 < tau) :
    deriv (fun tau ↦ arsinh (w * tau / 2)) tau = w / (2 * √(1 + w ^ 2 * tau ^ 2 / 4)) := by
  have hder : HasDerivAt (fun tau ↦ arsinh (w * tau / 2)) _ tau :=
    (((hasDerivAt_id' _).const_mul w).div_const 2).arsinh
  rw [hder.deriv]
  ring

end UnguidedDiffusionMonteCarloForThe
